import Mathlib

/-!
# Brownian noise of a proof-mass accelerometer: resonance denominator and air-film damping

A mass m on a spring of stiffness k has a frequency-independent damping coefficient b and resonance frequency ω₀ = √(k/m). Here u = ω/ω₀ is the reduced frequency and q = mω₀/b is the quality factor. The squared modulus of the displacement per unit force is 1/(k²D), with D(u) = (1 − u²)² + u²/q². For white thermal force noise, the displacement variance is proportional to ∫₀^∞ du/D.

In the damping model, a disc of radius Rs moves away from a parallel wall with velocity v across a gap of width hs. The gas film has viscosity eta and is incompressible and without inertia, with no slip at the walls and hs ≪ Rs. At radius r, the radial flow per unit circumference is −hs³/(12·eta)·dp/dr, where p is the excess pressure. All variables in the theorems are positive.
-/

open Real

namespace BrownianNoiseOfAProofMass

/-- Replacing the reduced frequency u by 1/u divides the resonance denominator by u⁴: D(1/u) = D(u)/u⁴. -/
theorem resonance_denominator_at_reciprocal_frequency (u q : ℝ) (hu : 0 < u) (hq : 0 < q) :
    (1 - (1 / u) ^ 2) ^ 2 + (1 / u) ^ 2 / q ^ 2 = ((1 - u ^ 2) ^ 2 + u ^ 2 / q ^ 2) / u ^ 4 := by
  field_simp
  ring

/-- In terms of the detuning s = u − 1/u, the resonance denominator is D(u) = u²(s² + 1/q²). -/
theorem resonance_denominator_in_terms_of_detuning (u q : ℝ) (hu : 0 < u) (hq : 0 < q) :
    (1 - u ^ 2) ^ 2 + u ^ 2 / q ^ 2 = u ^ 2 * ((u - 1 / u) ^ 2 + 1 / q ^ 2) := by
  field_simp
  ring

/-- The derivative of the detuning s = u − 1/u with respect to the reduced frequency u is (1 + u²)/u². -/
theorem derivative_of_detuning (u : ℝ) (hu : 0 < u) :
    deriv (fun u ↦ u - 1 / u) u = (1 + u ^ 2) / u ^ 2 := by
  have hder : HasDerivAt (fun u ↦ u - 1 / u) _ u :=
    (hasDerivAt_id' _).fun_sub ((hasDerivAt_const _ 1).fun_div (hasDerivAt_id' _) (by positivity))
  rw [hder.deriv]
  field_simp
  ring

/-- The resonance denominator is a quadratic in u²: D(u) = u⁴ − 2κu² + 1, with κ = 1 − 1/(2q²). -/
theorem resonance_denominator_quadratic_in_squared_frequency (u q : ℝ) (hu : 0 < u) (hq : 0 < q) :
    (1 - u ^ 2) ^ 2 + u ^ 2 / q ^ 2 = u ^ 4 - 2 * (1 - 1 / (2 * q ^ 2)) * u ^ 2 + 1 := by
  ring

/-- For the pressure profile p = 3·eta·v·(r² − Rs²)/hs³, the outward gas flow through the circle of radius r equals −πr²v, which is minus the rate at which the gap volume inside that circle grows. -/
theorem parabolic_film_pressure_satisfies_volume_balance (r Rs hs eta v : ℝ) (hr : 0 < r) (hRs : 0 < Rs) (hhs : 0 < hs) (heta : 0 < eta)
    (hv : 0 < v) :
    (-2) * π * r * hs ^ 3 / (12 * eta) * deriv (fun r ↦ 3 * eta * v * (r ^ 2 - Rs ^ 2) / hs ^ 3) r = (-π) * r ^ 2 * v := by
  have hder : HasDerivAt (fun r ↦ 3 * eta * v * (r ^ 2 - Rs ^ 2) / hs ^ 3) _ r :=
    ((((hasDerivAt_id' _).fun_pow 2).sub_const (Rs ^ 2)).const_mul (3 * eta * v)).div_const (hs ^ 3)
  rw [hder.deriv]
  field_simp
  ring

end BrownianNoiseOfAProofMass
